import Mathlib

/-!
# Elastic collision of an ion with an atom at rest

An ion of mass m1 and speed v strikes an atom of mass m2 that is initially at rest. The pair is isolated, the motion is nonrelativistic, and the collision is elastic. The centre of mass moves at speed Vc = m1 v/(m1 + m2). In the centre-of-mass frame the ion has speed uc = m2 v/(m1 + m2), before and after the collision, and is deflected through the angle th. In the laboratory frame the outgoing ion therefore has the velocity component Vc + uc cos th along its initial direction and uc sin th perpendicular to it. The factor gam = 4 m1 m2/(m1 + m2)² is the fraction of the ion's kinetic energy that the atom receives in a head-on collision (th = π).
-/

open Real

namespace ElasticCollisionOfAnIonWith

/-- The ratio of the outgoing ion's perpendicular to its forward velocity component in the laboratory frame, which is the tangent of its deflection angle there, equals m2 sin th/(m1 + m2 cos th). The forward component is assumed to be nonzero. -/
theorem tan_lab_deflection_from_masses (m1 m2 v th Vc uc : ℝ) (hm1 : 0 < m1) (hm2 : 0 < m2) (hv : 0 < v) (hth : 0 < th)
    (hne : Vc + uc * cos th ≠ 0) (hne1 : m1 + m2 * cos th ≠ 0)
    (eVc : Vc = m1 * v / (m1 + m2)) (euc : uc = m2 * v / (m1 + m2)) :
    uc * sin th / (Vc + uc * cos th) = m2 * sin th / (m1 + m2 * cos th) := by
  subst euc eVc
  field_simp

/-- The fraction of its kinetic energy that the ion keeps in a head-on collision, 1 − gam, is the square of the mass difference divided by the total mass. -/
theorem head_on_retained_energy_fraction (m1 m2 gam : ℝ) (hm1 : 0 < m1) (hm2 : 0 < m2) (egam : gam = 4 * m1 * m2 / (m1 + m2) ^ 2) :
    1 - gam = ((m1 - m2) / (m1 + m2)) ^ 2 := by
  subst egam
  field_simp
  ring

/-- The derivative of gam with respect to the ion mass m1 at fixed m2, multiplied by m1/gam, equals (m2 − m1)/(m1 + m2). -/
theorem relative_sensitivity_of_gam_to_ion_mass (m1 m2 gam : ℝ) (hm1 : 0 < m1) (hm2 : 0 < m2) (egam : gam = 4 * m1 * m2 / (m1 + m2) ^ 2) :
    m1 * deriv (fun m1 ↦ 4 * m1 * m2 / (m1 + m2) ^ 2) m1 / gam = (m2 - m1) / (m1 + m2) := by
  subst egam
  have hder : HasDerivAt (fun m1 ↦ 4 * m1 * m2 / (m1 + m2) ^ 2) _ m1 :=
    (((hasDerivAt_id' _).const_mul 4).mul_const m2).fun_div (((hasDerivAt_id' _).add_const m2).fun_pow 2) (by positivity)
  rw [hder.deriv]
  field_simp
  ring

end ElasticCollisionOfAnIonWith
